import Mathlib

/-!
# Homolysis versus heterolysis of triphenylsulfonium from two redox potentials

In ideal dilute solution, the cation Ph₃S⁺ (Ph = phenyl) can break a C–S bond by homolysis, giving Ph₂S•⁺ + Ph•, or by heterolysis, giving Ph₂S + Ph⁺. The fragments are fully separated, solvated and in their electronic ground states.

The standard chemical potentials are mP for Ph₃S⁺, mS for Ph₂S, mSc for Ph₂S•⁺, mR for Ph• and mRc for Ph⁺. Thus ΔG°(het) = mS + mRc − mP and ΔG°(hom) = mSc + mR − mP.

Fs > 0 is the Faraday constant, and mref is the Gibbs energy per mole of electrons supplied by the reference half-reaction. A one-electron reduction has standard Gibbs energy −Fs·E°. In the same solvent and against the same reference electrode, the standard reduction potentials are therefore E₁ = E°(Ph⁺/Ph•) = −(mR − mRc − mref)/Fs and E₂ = E°(Ph₂S•⁺/Ph₂S) = −(mS − mSc − mref)/Fs.
-/

open Real

namespace HomolysisVersusHeterolysisOfTriphenylsulfoniumFrom

/-- In ΔG°(het) − ΔG°(hom) the chemical potential of Ph₃S⁺ cancels, leaving [μ°(Ph⁺) − μ°(Ph•)] − [μ°(Ph₂S•⁺) − μ°(Ph₂S)], where μ° is the standard chemical potential. -/
theorem parent_cation_cancels_in_cleavage_gap (mP mS mSc mR mRc : ℝ) :
    mS + mRc - mP - (mSc + mR - mP) = mRc - mR - (mSc - mS) := by
  ring

/-- The gap ΔG°(het) − ΔG°(hom) equals the Faraday constant times the difference E₁ − E₂ between the standard reduction potentials of Ph⁺/Ph• and Ph₂S•⁺/Ph₂S. -/
theorem cleavage_gap_eq_faraday_mul_potential_difference (mP mS mSc mR mRc mref Fs : ℝ) (hFs : 0 < Fs) :
    mS + mRc - mP - (mSc + mR - mP) = Fs * ((-(mR - mRc - mref)) / Fs - (-(mS - mSc - mref)) / Fs) := by
  field_simp
  ring

/-- The derivative of E₁ − E₂ with respect to mref, the molar Gibbs energy of the electrons supplied by the common reference electrode, is zero. -/
theorem potential_difference_independent_of_reference (mS mSc mR mRc mref Fs : ℝ) (hFs : 0 < Fs) :
    deriv (fun mref ↦ (-(mR - mRc - mref)) / Fs - (-(mS - mSc - mref)) / Fs) mref = 0 := by
  have hder : HasDerivAt (fun mref ↦ (-(mR - mRc - mref)) / Fs - (-(mS - mSc - mref)) / Fs) _ mref :=
    (((hasDerivAt_id' _).const_sub (mR - mRc)).fun_neg.div_const Fs).fun_sub (((hasDerivAt_id' _).const_sub (mS - mSc)).fun_neg.div_const Fs)
  rw [hder.deriv]
  ring

end HomolysisVersusHeterolysisOfTriphenylsulfoniumFrom
